import Mathlib

/-!
# Maxwell–Wagner relaxation of an oxide bilayer on screening germanium

Two leaky oxide layers lie between p-type germanium (adjoining layer 1) and an ideal metal gate. They have absolute permittivities e1, e2, constant conductivities g1, g2, thicknesses h1, h2 and no space charge. A voltage step U (germanium relative to gate) at time t = 0 builds up free charge w per area at their initially uncharged interface. Set Asy = e1·h2 + e2·h1, Bsy = g1·h2 + g2·h1, Msy = e2·g1 − e1·g2. Ideal electrodes give steady charge Msy·U/Bsy and relaxation time Asy/Bsy.

Germanium, with permittivity es, Debye length LD and no interface states, screens instantly and linearly from flat band. This effectively adds the thickness dsy = e1·LD/es to h1; dl is this added thickness as a variable. The relaxation time is then multiplied by (1 + asy)/(1 + bsy), where asy = e2·dsy/Asy and bsy = g2·dsy/Bsy.
-/

open Real

namespace MaxwellWagnerRelaxationOfAnOxide

/-- With the ideal-electrode fields (e2·U − h2·w)/Asy in layer 1 and (e1·U + h1·w)/Asy in layer 2, the current density in layer 1 minus that in layer 2 equals (Msy·U − Bsy·w)/Asy. -/
theorem net_current_into_interface (e1 e2 g1 g2 h1 h2 U w Asy Bsy Msy : ℝ) (he1 : 0 < e1) (he2 : 0 < e2) (hg1 : 0 < g1)
    (hg2 : 0 < g2) (hh1 : 0 < h1) (hh2 : 0 < h2) (hU : 0 < U) (hw : 0 < w)
    (eAsy : Asy = e1 * h2 + e2 * h1) (eBsy : Bsy = g1 * h2 + g2 * h1)
    (eMsy : Msy = e2 * g1 - e1 * g2) :
    g1 * (e2 * U - h2 * w) / Asy - g2 * (e1 * U + h1 * w) / Asy = (Msy * U - Bsy * w) / Asy := by
  subst eMsy eBsy eAsy
  ring

/-- For t > 0, the interface charge w(t) = (Msy·U/Bsy)·(1 − exp(−t·Bsy/Asy)) satisfies the rate equation dw/dt = (Msy·U − Bsy·w)/Asy. -/
theorem exponential_charging_solves_rate_equation (e1 e2 g1 g2 h1 h2 U t Asy Bsy Msy : ℝ) (he1 : 0 < e1) (he2 : 0 < e2) (hg1 : 0 < g1)
    (hg2 : 0 < g2) (hh1 : 0 < h1) (hh2 : 0 < h2) (hU : 0 < U) (ht : 0 < t)
    (eAsy : Asy = e1 * h2 + e2 * h1) (eBsy : Bsy = g1 * h2 + g2 * h1)
    (eMsy : Msy = e2 * g1 - e1 * g2) :
    deriv (fun t ↦ (e2 * g1 - e1 * g2) * U / (g1 * h2 + g2 * h1) * (1 - exp ((-t) * (g1 * h2 + g2 * h1) / (e1 * h2 + e2 * h1)))) t = (Msy * U - Bsy * (Msy * U / Bsy) * (1 - exp ((-t) * Bsy / Asy))) / Asy := by
  subst eMsy eBsy eAsy
  have hder : HasDerivAt (fun t ↦ (e2 * g1 - e1 * g2) * U / (g1 * h2 + g2 * h1) * (1 - exp ((-t) * (g1 * h2 + g2 * h1) / (e1 * h2 + e2 * h1)))) _ t :=
    ((((hasDerivAt_id' _).fun_neg.mul_const (g1 * h2 + g2 * h1)).div_const (e1 * h2 + e2 * h1)).exp.const_sub 1).const_mul ((e2 * g1 - e1 * g2) * U / (g1 * h2 + g2 * h1))
  rw [hder.deriv]
  field_simp
  ring

/-- If the drop U·bsy/(1 + bsy) in the germanium is subtracted from U, the steady charge Msy·U/Bsy is divided by 1 + bsy. -/
theorem steady_charge_with_germanium_voltage_drop (e1 e2 g1 g2 h1 h2 U es LD Bsy Msy dsy bsy : ℝ) (he1 : 0 < e1) (he2 : 0 < e2)
    (hg1 : 0 < g1) (hg2 : 0 < g2) (hh1 : 0 < h1) (hh2 : 0 < h2) (hU : 0 < U) (hes : 0 < es)
    (hLD : 0 < LD) (eBsy : Bsy = g1 * h2 + g2 * h1) (eMsy : Msy = e2 * g1 - e1 * g2)
    (edsy : dsy = e1 * LD / es) (ebsy : bsy = g2 * dsy / Bsy) :
    Msy * (U - U * bsy / (1 + bsy)) / Bsy = Msy * U / Bsy / (1 + bsy) := by
  subst ebsy edsy eMsy eBsy
  field_simp
  ring

/-- The ratio of the screened to the ideal-electrode steady charge, Bsy/(Bsy + g2·dl), has derivative −g2/Bsy with respect to the added thickness dl at dl = 0. -/
theorem charge_ratio_slope_at_zero_added_thickness (g1 g2 h1 h2 Bsy : ℝ) (hg1 : 0 < g1) (hg2 : 0 < g2) (hh1 : 0 < h1) (hh2 : 0 < h2)
    (hne : g1 * h2 + g2 * (h1 + 0) ≠ 0) (eBsy : Bsy = g1 * h2 + g2 * h1) :
    deriv (fun dl ↦ (g1 * h2 + g2 * h1) / (g1 * h2 + g2 * (h1 + dl))) 0 = (-g2) / Bsy := by
  subst eBsy
  have hder : HasDerivAt (fun dl ↦ (g1 * h2 + g2 * h1) / (g1 * h2 + g2 * (h1 + dl))) _ 0 :=
    (hasDerivAt_const _ (g1 * h2 + g2 * h1)).fun_div ((((hasDerivAt_id' _).const_add h1).const_mul g2).const_add (g1 * h2)) (by positivity)
  rw [hder.deriv]
  field_simp
  ring

/-- With h1 replaced by h1 + dl, the derivative of the relaxation time with respect to dl at dl = 0, divided by the ideal-electrode time Asy/Bsy, equals h2·Msy/(Asy·Bsy). -/
theorem relative_relaxation_time_slope_at_zero_added_thickness (e1 e2 g1 g2 h1 h2 Asy Bsy Msy : ℝ) (he1 : 0 < e1) (he2 : 0 < e2) (hg1 : 0 < g1)
    (hg2 : 0 < g2) (hh1 : 0 < h1) (hh2 : 0 < h2) (hne : g1 * h2 + g2 * (h1 + 0) ≠ 0)
    (eAsy : Asy = e1 * h2 + e2 * h1) (eBsy : Bsy = g1 * h2 + g2 * h1)
    (eMsy : Msy = e2 * g1 - e1 * g2) :
    deriv (fun dl ↦ (e1 * h2 + e2 * (h1 + dl)) / (g1 * h2 + g2 * (h1 + dl))) 0 * Bsy / Asy = h2 * Msy / (Asy * Bsy) := by
  subst eMsy eBsy eAsy
  have hder : HasDerivAt (fun dl ↦ (e1 * h2 + e2 * (h1 + dl)) / (g1 * h2 + g2 * (h1 + dl))) _ 0 :=
    ((((hasDerivAt_id' _).const_add h1).const_mul e2).const_add (e1 * h2)).fun_div ((((hasDerivAt_id' _).const_add h1).const_mul g2).const_add (g1 * h2)) (by positivity)
  rw [hder.deriv]
  field_simp
  ring

/-- The first-order relative change of the relaxation time, asy − bsy, equals dsy·h2·Msy/(Asy·Bsy). -/
theorem first_order_relative_change_of_relaxation_time (e1 e2 g1 g2 h1 h2 es LD Asy Bsy Msy dsy asy bsy : ℝ) (he1 : 0 < e1) (he2 : 0 < e2)
    (hg1 : 0 < g1) (hg2 : 0 < g2) (hh1 : 0 < h1) (hh2 : 0 < h2) (hes : 0 < es) (hLD : 0 < LD)
    (eAsy : Asy = e1 * h2 + e2 * h1) (eBsy : Bsy = g1 * h2 + g2 * h1)
    (eMsy : Msy = e2 * g1 - e1 * g2) (edsy : dsy = e1 * LD / es)
    (easy : asy = e2 * dsy / Asy) (ebsy : bsy = g2 * dsy / Bsy) :
    asy - bsy = dsy * h2 * Msy / (Asy * Bsy) := by
  subst ebsy easy edsy eMsy eBsy eAsy
  field_simp
  ring

/-- The full relative change of the relaxation time, (1 + asy)/(1 + bsy) − 1, equals the first-order change asy − bsy divided by 1 + bsy. -/
theorem full_relative_change_of_relaxation_time (e1 e2 g1 g2 h1 h2 es LD Asy dsy asy Bsy bsy : ℝ) (he1 : 0 < e1) (he2 : 0 < e2)
    (hg1 : 0 < g1) (hg2 : 0 < g2) (hh1 : 0 < h1) (hh2 : 0 < h2) (hes : 0 < es) (hLD : 0 < LD)
    (eAsy : Asy = e1 * h2 + e2 * h1) (edsy : dsy = e1 * LD / es)
    (easy : asy = e2 * dsy / Asy) (eBsy : Bsy = g1 * h2 + g2 * h1)
    (ebsy : bsy = g2 * dsy / Bsy) :
    (1 + asy) / (1 + bsy) - 1 = (asy - bsy) / (1 + bsy) := by
  subst ebsy eBsy easy edsy eAsy
  field_simp
  ring

end MaxwellWagnerRelaxationOfAnOxide
